import Mathlib

/-!
# Hydrogen demand and zone length in countercurrent oxide reduction

An oxide moves down a reactor and is reduced stepwise to metal by rising hydrogen, in a steady state at one temperature. The gas is an ideal H₂/H₂O mixture, and the solid phases are pure. Amounts are in moles per fixed amount of oxide.

For one step, K is the equilibrium ratio p(H₂O)/p(H₂) and X = K/(1 + K) the equilibrium water fraction. S is the oxygen removed in this step and all steps nearer the metal. G is the total gas feed, and q its water fraction if moist.

Each step has its own zone, where the oxygen content prof of the solid rises with the height z above the lower edge, at the rate k·(X − water fraction). A is the oxygen content at the lower edge, u the oxygen removed in the step, and w the relative excess of dry hydrogen over (A + u)/X.
-/

open Real

namespace HydrogenDemandAndZoneLengthIn

/-- With a dry hydrogen feed of S(1 + K)/K, the ratio of water to hydrogen in the gas where the solid holds S moles of oxygen equals the equilibrium ratio K. -/
theorem gas_ratio_at_limiting_feed_eq_equilibrium_ratio (S K : ℝ) (hS : 0 < S) (hK : 0 < K) (hne : S * (1 + K) / K - S ≠ 0) :
    S / (S * (1 + K) / K - S) = K := by
  field_simp
  ring

/-- The exponential profile of the oxygen content in a zone has the derivative k(X − prof/G) with respect to the height z. It thus satisfies the linear rate law for dry feed gas, whose water fraction at that height is prof/G. -/
theorem oxygen_profile_satisfies_linear_rate_law (k z G X A prof : ℝ) (hk : 0 < k) (hz : 0 < z) (hG : 0 < G) (hX : 0 < X) (hA : 0 < A)
    (eprof : prof = G * X - (G * X - A) * exp ((-k) * z / G)) :
    deriv (fun z ↦ G * X - (G * X - A) * exp ((-k) * z / G)) z = k * (X - prof / G) := by
  subst eprof
  have hder : HasDerivAt (fun z ↦ G * X - (G * X - A) * exp ((-k) * z / G)) _ z :=
    ((((hasDerivAt_id' _).const_mul (-k)).div_const G).exp.const_mul (G * X - A)).const_sub (G * X)
  rw [hder.deriv]
  field_simp
  ring

/-- For a dry hydrogen feed that exceeds (A + u)/X by the relative excess w, the logarithm that gives the zone length when multiplied by G/k equals ln(1 + u/(w(A + u))). -/
theorem zone_length_logarithm_in_terms_of_excess_feed (A w u : ℝ) (hA : 0 < A) (hw : 0 < w) (hu : 0 < u)
    (hne : (1 + w) * (A + u) - (A + u) ≠ 0) :
    log (((1 + w) * (A + u) - A) / ((1 + w) * (A + u) - (A + u))) = log (1 + u / (w * (A + u))) := by
  field_simp
  ring

/-- With a moist gas feed of S/(X − q), the water fraction of the gas where the solid holds S moles of oxygen equals the equilibrium fraction X. -/
theorem water_fraction_at_limiting_moist_feed_eq_equilibrium_fraction (S X q : ℝ) (hS : 0 < S) (hX : 0 < X) (hq : 0 < q) (hne : S / (X - q) ≠ 0)
    (hne1 : X - q ≠ 0) :
    q + S / (S / (X - q)) = X := by
  field_simp
  ring

end HydrogenDemandAndZoneLengthIn
